import Mathlib

/-!
# Channel potential and driving field under a transfer gate

Electrons cross a depleted channel layer under a transfer gate. The channel potential varies only with the position x along the transfer direction, measured from the gate centre, and the charge of the transferred electrons is neglected.

The layer couples to the gate (potential VG) and the substrate (potential VB) through the capacitances per area Ci and Cb. Q is its fixed charge per area and pc the local channel potential. Without lateral variation, the channel potential would be (Ci·VG + Cb·VB + Q)/(Ci + Cb), the uniform-channel value.

Lx is the gate length, and ls is the screening length, √(εd/(Ci + Cb)) for a layer of permittivity ε and thickness d. Vx is the exit potential minus the entrance potential, with the uniform-channel value midway between the two. Relative to this value, the channel potential is (Vx/2)·sinh(x/ls)/sinh(Lx/(2·ls)). Its derivative with respect to x is the driving field, positive when it pushes electrons towards the exit.
-/

open Real

namespace ChannelPotentialAndDrivingFieldUnder

/-- The displacement flux per area from the channel to the gate and substrate, minus the fixed charge per area, equals the total capacitance per area times the deviation of the channel potential from its uniform-channel value. -/
theorem electrode_flux_sub_charge_eq_capacitance_mul_deviation (Ci Cb VG VB Q pc : ℝ) (hCi : 0 < Ci) (hCb : 0 < Cb) (hVG : 0 < VG) (hVB : 0 < VB)
    (hQ : 0 < Q) (hpc : 0 < pc) :
    Ci * (pc - VG) + Cb * (pc - VB) - Q = (Ci + Cb) * (pc - (Ci * VG + Cb * VB + Q) / (Ci + Cb)) := by
  field_simp
  ring

/-- At the exit end of the gate, the channel potential given by the hyperbolic-sine profile lies above the uniform-channel value by half the potential difference between the ends. -/
theorem relative_potential_at_gate_exit (Lx ls Vx : ℝ) (hLx : 0 < Lx) (hls : 0 < ls) (hVx : 0 < Vx) :
    Vx / 2 * sinh (Lx / 2 / ls) / sinh (Lx / (2 * ls)) = Vx / 2 := by
  field_simp

/-- For the hyperbolic-sine potential profile, the driving field at the gate centre is Vx/(2·ls·sinh(Lx/(2·ls))). -/
theorem driving_field_at_gate_centre (Lx ls Vx : ℝ) (hLx : 0 < Lx) (hls : 0 < ls) (hVx : 0 < Vx) :
    deriv (fun x ↦ Vx / 2 * sinh (x / ls) / sinh (Lx / (2 * ls))) 0 = Vx / (2 * ls * sinh (Lx / (2 * ls))) := by
  have hder : HasDerivAt (fun x ↦ Vx / 2 * sinh (x / ls) / sinh (Lx / (2 * ls))) _ 0 :=
    (((hasDerivAt_id' _).div_const ls).sinh.const_mul (Vx / 2)).div_const (sinh (Lx / (2 * ls)))
  rw [hder.deriv]
  simp
  ring

end ChannelPotentialAndDrivingFieldUnder
